# The non-abelian Wilson loop as a product of projectors, with eigenvalues of modulus at most 1

Take a group of m bands of a non-interacting crystal, described in a finite orthonormal basis of n orbitals, and follow it along a path of points j = 0, 1, …, N in the Brillouin zone. At each point a diagonalisation returns m states, which form the columns of an n × m matrix A_j, the frame at j. The basis within the band subspace is arbitrary at every point. Neighbouring frames are compared through their overlap matrices, and the ordered product of the overlaps around a closed path is the discrete Wilson loop. When the path crosses the zone once along a reciprocal lattice vector, its eigenvalue phases are read as hybrid Wannier centres; for a contractible loop they are Berry phases without that meaning. No position operator appears below, and this reading is not derived. Two questions arise: how much of the product depends on the frames and not merely on the subspaces, and how large its eigenvalues can be on a finite mesh.

## Frames, overlaps and the two products

With † the conjugate transpose and 1 the identity matrix, the objects are

‖v‖² = Σ_i |v_i|²

M_j = A_j† A_(j+1)

P_j = A_j A_j†

W_0 = 1,  W_(k+1) = W_k M_k,  so W_N = M_0 M_1 ⋯ M_(N−1)

C_0 = 1,  C_(k+1) = C_k P_(k+1),  so C_K = P_1 P_2 ⋯ P_K

Here v is a complex vector, the overlaps M_j and the Wilson line W_N are m × m, and P_j and the chain C_K are n × n. A gauge change replaces A_j by A_j U_j, with U_j an m × m matrix that mixes the bands.

In Lean, `n` and `m` are finite index types for orbitals and bands, `ᴴ` is †, `*ᵥ` applies a matrix to a vector, and `star v ⬝ᵥ v` is v†v. A path is a function `A : ℕ → Matrix n m ℂ`, of which only the values at j ≤ N enter W_N. The definitions fix the order of the factors, with the step index increasing from left to right. They assume nothing about the frames: `projector` names the matrix A A†, which is a projector once the columns of A are orthonormal. No Hamiltonian, energy gap or smoothness appears, and the continuum limit, the path-ordered exponential of a Berry connection, is not treated.

```lean
import Mathlib

open Matrix

namespace NonAbelianWilsonLoop

noncomputable section

variable {n m : Type*} [Fintype n] [Fintype m] [DecidableEq n] [DecidableEq m]

/-- Squared length `∑ |v_i|²` of a complex vector. -/
def sqNorm {k : Type*} [Fintype k] (v : k → ℂ) : ℝ := ∑ i, ‖v i‖ ^ 2

/-- Overlap matrix `A_j† A_(j+1)` between the frames at neighbouring points of the path. -/
def overlap (A : ℕ → Matrix n m ℂ) (j : ℕ) : Matrix m m ℂ := (A j)ᴴ * A (j + 1)

/-- The matrix `P = A A†` built from a frame `A`. -/
def projector (A : Matrix n m ℂ) : Matrix n n ℂ := A * Aᴴ

/-- Wilson line of `N` steps: the ordered product of overlaps `M_0 M_1 ⋯ M_(N-1)`. -/
def wilsonLine (A : ℕ → Matrix n m ℂ) : ℕ → Matrix m m ℂ
  | 0 => 1
  | k + 1 => wilsonLine A k * overlap A k

/-- The ordered product `P_1 P_2 ⋯ P_K` with `P_j = A_j A_j†`. -/
def projChain (A : ℕ → Matrix n m ℂ) : ℕ → Matrix n n ℂ
  | 0 => 1
  | k + 1 => projChain A k * projector (A (k + 1))

/-- Gauge-transformed frames `A_j U_j`. -/
def gauge (A : ℕ → Matrix n m ℂ) (U : ℕ → Matrix m m ℂ) (j : ℕ) : Matrix n m ℂ := A j * U j
```

## Orthonormal columns at two neighbouring points

The condition A†A = 1 says that the m states of a frame A are normalised and mutually orthogonal in a basis that is itself orthonormal; it forces m ≤ n. The tool that brings it into play needs no hypothesis. For any matrix M,

‖Mv‖² = (Mv)†(Mv) = v† M†M v

`sqNorm_eq` is ‖v‖² = v†v term by term, and `sqNorm_mulVec` is the identity above.

```lean
/-- The squared length of `v` is `v† v`. -/
theorem sqNorm_eq {k : Type*} [Fintype k] (v : k → ℂ) : (sqNorm v : ℂ) = star v ⬝ᵥ v := by
  unfold sqNorm dotProduct
  push_cast
  exact Finset.sum_congr rfl fun i _ => (Complex.conj_mul' (v i)).symm

/-- The squared length of `M v` is `v† M†M v`. -/
theorem sqNorm_mulVec {k l : Type*} [Fintype k] [Fintype l] (M : Matrix k l ℂ) (v : l → ℂ) :
    (sqNorm (M *ᵥ v) : ℂ) = star v ⬝ᵥ (Mᴴ * M) *ᵥ v := by
  rw [sqNorm_eq, star_mulVec, ← mulVec_mulVec, dotProduct_mulVec (star v)]
```

Let A and B be frames with A†A = 1 and B†B = 1. Orthonormality of B makes it an isometry:

‖Bv‖² = v† B†B v = ‖v‖²

Orthonormality of A makes P = A A† idempotent, so that the Hermitian matrix Q = 1 − P obeys Q†Q = Q:

P² = A (A†A) A† = P

Q†Q = 1 − 2P + P² = 1 − P

For any vector w with n components, Pythagoras follows:

0 ≤ ‖Qw‖² = w† (1 − A A†) w = ‖w‖² − ‖A†w‖²

Setting w = Bv gives

‖A†B v‖² ≤ ‖Bv‖² = ‖v‖²

In `overlap_contract` the hypothesis `hB` is used once, in `h1`, the isometry step. The hypothesis `hA` is used once, in `hP`, from which `hQ` and the Pythagoras inequality `h2` follow; the last two lines substitute w = Bv.

```lean
/-- The overlap `A† B` of two frames with orthonormal columns does not lengthen any vector. -/
theorem overlap_contract {A B : Matrix n m ℂ} (hA : Aᴴ * A = 1) (hB : Bᴴ * B = 1)
    (v : m → ℂ) : sqNorm ((Aᴴ * B) *ᵥ v) ≤ sqNorm v := by
  -- `B` is an isometry
  have h1 : sqNorm (B *ᵥ v) = sqNorm v := by
    have h : (sqNorm (B *ᵥ v) : ℂ) = sqNorm v := by
      rw [sqNorm_mulVec, hB, one_mulVec, sqNorm_eq]
    exact_mod_cast h
  have hP : A * Aᴴ * (A * Aᴴ) = A * Aᴴ := by
    rw [Matrix.mul_assoc, ← Matrix.mul_assoc Aᴴ, hA, Matrix.one_mul]
  have hQ : (1 - A * Aᴴ)ᴴ * (1 - A * Aᴴ) = 1 - A * Aᴴ := by
    rw [conjTranspose_sub, conjTranspose_one, conjTranspose_mul, conjTranspose_conjTranspose,
      Matrix.sub_mul, Matrix.mul_sub, Matrix.mul_sub, hP]
    simp
  -- Pythagoras for the components inside and outside the span of `A`
  have h2 : ∀ w : n → ℂ, sqNorm (Aᴴ *ᵥ w) ≤ sqNorm w := by
    intro w
    have h : (sqNorm ((1 - A * Aᴴ) *ᵥ w) : ℂ) = sqNorm w - sqNorm (Aᴴ *ᵥ w) := by
      rw [sqNorm_mulVec, sqNorm_mulVec Aᴴ, hQ, conjTranspose_conjTranspose, sub_mulVec,
        dotProduct_sub, one_mulVec, sqNorm_eq w]
    have h' : sqNorm ((1 - A * Aᴴ) *ᵥ w) = sqNorm w - sqNorm (Aᴴ *ᵥ w) := by
      exact_mod_cast h
    have h0 : 0 ≤ sqNorm ((1 - A * Aᴴ) *ᵥ w) :=
      Finset.sum_nonneg fun i _ => by positivity
    linarith
  rw [← mulVec_mulVec, ← h1]
  exact h2 _
```

Without orthonormality the inequality fails already for 1 × 1 matrices: A = B = 2 gives A†B = 4. This counterexample, the similar 1 × 1 cases below and the alternative model at the end are ordinary algebra that Lean has not checked.

## At least one step

The projector form has a frame at each end and N − 1 projectors between them, so it is stated for N = K + 1 with K any natural number. The claim is

W_(K+1) = A_0† C_K A_(K+1)

For K = 0 both sides are A_0† A_1. If it holds for K = k, then

W_(k+2) = A_0† C_k A_(k+1) · A_(k+1)† A_(k+2) = A_0† C_k P_(k+1) A_(k+2) = A_0† C_(k+1) A_(k+2)

Only associativity is used, and `wilsonLine_eq_projChain` has no hypothesis on the frames. Its two induction cases are these two lines, with `Matrix.mul_assoc` doing the regrouping. The interior points enter through P_1, …, P_K alone. When the frames have orthonormal columns, each P_j is fixed by the band subspace, and this answers the first question: the frames themselves matter only at the ends. For N = 0 the line is W_0 = 1 by definition and no chain of N − 1 factors exists to compare it with.

```lean
/-- A Wilson line of `K + 1` steps equals `A_0† P_1 ⋯ P_K A_(K+1)`. -/
theorem wilsonLine_eq_projChain (A : ℕ → Matrix n m ℂ) (K : ℕ) :
    wilsonLine A (K + 1) = (A 0)ᴴ * projChain A K * A (K + 1) := by
  induction K with
  | zero => simp [wilsonLine, overlap, projChain]
  | succ k ih =>
    rw [wilsonLine, ih]
    simp only [projChain, overlap, projector, Matrix.mul_assoc]
```

## Orthonormality at every point

Assume A_j† A_j = 1 for all j ≤ N. Every overlap M_k with k < N then joins two orthonormal frames, and induction on k gives

‖W_(k+1) v‖² = ‖W_k (M_k v)‖² ≤ ‖M_k v‖² ≤ ‖v‖²

starting from W_0 v = v. In `wilsonLine_contract` the statement is carried for all v, so that `ih` can be applied to the vector M_k v; `hA k` and `hA (k + 1)` are passed to `overlap_contract`. The path may be open, and N = 0 is allowed. A single bad frame in the interior is enough to spoil the bound: the 1 × 1 path 1, 2, 1 has W_2 = 4.

```lean
/-- A Wilson line through frames with orthonormal columns does not lengthen any vector. -/
theorem wilsonLine_contract (A : ℕ → Matrix n m ℂ) (N : ℕ)
    (hA : ∀ j ≤ N, (A j)ᴴ * A j = 1) : ∀ v, sqNorm (wilsonLine A N *ᵥ v) ≤ sqNorm v := by
  induction N with
  | zero => intro v; simp [wilsonLine]
  | succ k ih =>
    intro v
    rw [wilsonLine, ← mulVec_mulVec]
    exact (ih (fun j hj => hA j (by omega)) _).trans
      (overlap_contract (hA k (by omega)) (hA (k + 1) le_rfl) v)
```

## Closure and finite dimension

The main theorem reads: let the frames A_0, …, A_(K+1) have orthonormal columns (`hA`) and let A_(K+1) = A_0 (`hloop`). Then

W_(K+1) = A_0† P_1 ⋯ P_K A_0

and every complex μ in the spectrum of W_(K+1) has |μ| ≤ 1, written `‖μ‖ ≤ 1`. At K = 0 the chain is empty and the loop is A_0† A_0 = 1.

Closure asks that the last frame equal the first as a matrix, which is more than a return to the same subspace. By hand it replaces A_(K+1) by A_0 in the regrouped product, and the proof uses `hloop` in that rewrite and nowhere else. Without it the identity fails: for 1 × 1 frames A_0 = 1 and A_1 = −1, W_1 = −1 while A_0† A_0 = 1. For a path that crosses the zone, the Bloch convention that keeps track of the orbital positions within the cell requires the last frame to be chosen as a fixed unitary matrix times the first, which in general does not satisfy `hloop`; the two preceding lemmas still apply to it, since they hold for open lines. In the convention without these positions the Bloch Hamiltonian is periodic, so `hloop` can be imposed, and the eigenvalue phases then correspond to treating all orbitals as sitting at the cell origin.

The eigenvalue bound rests on `hA` and on the finite number of bands. Membership in `spectrum ℂ` means that μ1 − W is not invertible, with W = W_(K+1). For a finite square matrix this says det(μ1 − W) = 0, which yields v ≠ 0 with Wv = μv. Then

|μ|² ‖v‖² = ‖μv‖² = ‖Wv‖² ≤ ‖v‖²

and ‖v‖² > 0 gives |μ| ≤ 1. In the proof the `rw` applied at `hμ` turns the spectrum into the vanishing determinant, `Matrix.exists_mulVec_eq_zero_iff` supplies v, `hle` is the contraction and the only use of `hA`, `hs` pulls out |μ|², and `hpos` uses a nonzero component of v. The closing lines assume |μ| > 1, so that (|μ|² − 1)‖v‖² > 0, which contradicts the displayed inequality. In infinite dimension a spectral value need not have an eigenvector, and this argument would have to be replaced.

```lean
/-- For a closed loop of `N = K + 1` steps through frames with orthonormal columns, the product
of overlaps equals `A_0† P_1 ⋯ P_(N-1) A_0`, and each of its eigenvalues has modulus at most 1. -/
theorem wilsonLoop_projectors_and_spectrum (A : ℕ → Matrix n m ℂ) (K : ℕ)
    (hA : ∀ j ≤ K + 1, (A j)ᴴ * A j = 1) (hloop : A (K + 1) = A 0) :
    wilsonLine A (K + 1) = (A 0)ᴴ * projChain A K * A 0 ∧
      ∀ μ ∈ spectrum ℂ (wilsonLine A (K + 1)), ‖μ‖ ≤ 1 := by
  refine ⟨by rw [wilsonLine_eq_projChain, hloop], fun μ hμ => ?_⟩
  -- a spectral value has an eigenvector
  rw [spectrum.mem_iff, Matrix.isUnit_iff_isUnit_det, isUnit_iff_ne_zero, not_not,
    Algebra.algebraMap_eq_smul_one] at hμ
  obtain ⟨v, hv, hWv⟩ := Matrix.exists_mulVec_eq_zero_iff.mpr hμ
  rw [sub_mulVec, smul_mulVec, one_mulVec, sub_eq_zero] at hWv
  have hle := wilsonLine_contract A (K + 1) hA v
  have hs : sqNorm (μ • v) = ‖μ‖ ^ 2 * sqNorm v := by
    simp [sqNorm, mul_pow, Finset.mul_sum]
  rw [← hWv, hs] at hle
  obtain ⟨i, hi⟩ := Function.ne_iff.mp hv
  have hpos : 0 < sqNorm v :=
    Finset.sum_pos' (fun j _ => by positivity)
      ⟨i, Finset.mem_univ i, pow_pos (norm_pos_iff.mpr hi) 2⟩
  -- `|μ|² ‖v‖² ≤ ‖v‖²` with `v ≠ 0`
  by_contra hc
  have hgt : 1 < ‖μ‖ := not_le.mp hc
  have hsq : 0 < ‖μ‖ ^ 2 - 1 := by nlinarith
  nlinarith [mul_pos hsq hpos]
```

## Unitary gauge matrices

A unitary U_j changes the basis of the band subspace at point j and keeps it orthonormal. The overlaps become U_j† M_j U_(j+1). Writing W′ for the line of the new frames, the claim is W′_N = U_0† W_N U_N, by induction:

W′_0 = 1 = U_0† U_0

W′_(k+1) = U_0† W_k U_k · U_k† M_k U_(k+1) = U_0† W_(k+1) U_(k+1)

The hypothesis `hU` of `wilsonLine_gauge` enters as U_0† U_0 = 1 in the base case and as U_k U_k† = 1 in the last rewrite of the step. Neither orthonormal frames nor closure is assumed. With the non-unitary 1 × 1 choice U_j = 2, each overlap is multiplied by 4, so W′_2 = 16 W_2 against the 4 W_2 of the formula.

```lean
omit [DecidableEq n] in
/-- Under unitary gauge changes `A_j → A_j U_j` the Wilson line becomes `U_0† W U_N`. -/
theorem wilsonLine_gauge (A : ℕ → Matrix n m ℂ) (U : ℕ → Matrix m m ℂ) (N : ℕ)
    (hU : ∀ j ≤ N, U j ∈ unitaryGroup m ℂ) :
    wilsonLine (gauge A U) N = (U 0)ᴴ * wilsonLine A N * U N := by
  induction N with
  | zero =>
    have h : (U 0)ᴴ * U 0 = 1 := mem_unitaryGroup_iff'.mp (hU 0 le_rfl)
    simp [wilsonLine, h]
  | succ k ih =>
    have h : U k * (U k)ᴴ = 1 := mem_unitaryGroup_iff.mp (hU k (by omega))
    rw [wilsonLine, ih (fun j hj => hU j (by omega))]
    simp only [wilsonLine, overlap, gauge, conjTranspose_mul, Matrix.mul_assoc]
    -- the gauge matrices at the interior point cancel
    rw [← Matrix.mul_assoc (U k), h, Matrix.one_mul]
```

## A periodic gauge

The condition U_N = U_0 (`hper`) keeps a closed loop of frames closed. It turns the transformation law into a similarity, and with χ the characteristic polynomial and χ(XY) = χ(YX) for square matrices X and Y,

χ(U_0† W_N U_0) = χ(U_0 U_0† W_N) = χ(W_N)

The proof is this line: rewrite with `hper`, exchange the factors by `charpoly_mul_comm`, cancel by unitarity of U_0. The roots of χ are the eigenvalues with their algebraic multiplicities. Without periodicity they can move: for constant 1 × 1 frames A_j = 1 with U_0 = 1 and U_1 = i, the eigenvalue of the one-step line changes from 1 to i.

```lean
omit [DecidableEq n] in
/-- A unitary gauge change with `U_N = U_0` leaves the characteristic polynomial of the product
of `N` overlaps unchanged. -/
theorem charpoly_gauge_invariant (A : ℕ → Matrix n m ℂ) (U : ℕ → Matrix m m ℂ) (N : ℕ)
    (hU : ∀ j ≤ N, U j ∈ unitaryGroup m ℂ) (hper : U N = U 0) :
    (wilsonLine (gauge A U) N).charpoly = (wilsonLine A N).charpoly := by
  have h : U 0 * (U 0)ᴴ = 1 := mem_unitaryGroup_iff.mp (hU 0 (Nat.zero_le N))
  rw [wilsonLine_gauge A U N hU, hper, charpoly_mul_comm, ← Matrix.mul_assoc, h, Matrix.one_mul]
```

## A constant subspace

Suppose P_j = P_0 for all j < N (`hP`); for orthonormal frames this means that the band subspace stays fixed while the basis in it may turn. Assume also A_0† A_0 = 1, at the starting point only, and A_N = A_0. Then W_k = A_0† A_k for all k ≤ N, since W_0 = 1 = A_0† A_0 and

W_(k+1) = A_0† P_k A_(k+1) = A_0† A_0 A_0† A_(k+1) = A_0† A_(k+1)

Closure gives W_N = A_0† A_0 = 1. The auxiliary statement `key` is this induction: `hP` is used in the second `calc` step, `hA` there, in the base case and at the end, and `hloop` only in the last line. Any N, including 0, is allowed.

```lean
omit [DecidableEq n] in
/-- If `A_0` has orthonormal columns and `P_j = P_0` all along a closed loop, the product of
overlaps is the identity. -/
theorem wilsonLoop_constant_subspace (A : ℕ → Matrix n m ℂ) (N : ℕ)
    (hA : (A 0)ᴴ * A 0 = 1) (hP : ∀ j < N, projector (A j) = projector (A 0))
    (hloop : A N = A 0) : wilsonLine A N = 1 := by
  have key : ∀ k ≤ N, wilsonLine A k = (A 0)ᴴ * A k := by
    intro k hk
    induction k with
    | zero => rw [wilsonLine, hA]
    | succ k ih =>
      rw [wilsonLine, ih (by omega)]
      calc (A 0)ᴴ * A k * overlap A k = (A 0)ᴴ * projector (A k) * A (k + 1) := by
            simp only [overlap, projector, Matrix.mul_assoc]
        _ = (A 0)ᴴ * A (k + 1) := by
            rw [hP k (by omega), projector, ← Matrix.mul_assoc (A 0)ᴴ (A 0), hA, Matrix.one_mul]
  rw [key N le_rfl, hloop, hA]
```

A checked example shows the loss of `hP`. With e₁, e₂, e₃ the unit vectors of ℂ³ (rows 0, 1, 2 in Lean), `frameA` has columns e₁, e₂ and `frameB` has columns e₁, (3e₂ + 4e₃)/5. The path `tiltedLoop` visits `frameB` at j = 1 and `frameA` elsewhere.

```lean
/-- The frame with columns `e₁, e₂` in three dimensions. -/
def frameA : Matrix (Fin 3) (Fin 2) ℂ := !![1, 0; 0, 1; 0, 0]

/-- The frame with columns `e₁` and `(3 e₂ + 4 e₃) / 5`. -/
def frameB : Matrix (Fin 3) (Fin 2) ℂ := !![1, 0; 0, 3 / 5; 0, 4 / 5]

/-- The path that is `frameB` at point 1 and `frameA` elsewhere. -/
def tiltedLoop (j : ℕ) : Matrix (Fin 3) (Fin 2) ℂ := if j = 1 then frameB else frameA
```

Both overlaps equal diag(1, 3/5), so

W_2 = diag(1, 3/5) · diag(1, 3/5) = diag(1, 9/25)

`wilsonLoop_witness` states that all frames are orthonormal, that the path closes after two steps, and that W_2 has this value; the proof writes out the two adjoints and compares entries. The main theorem applies with K = 1. The diagonal entry 1 reaches its bound and 9/25 lies strictly inside, so a discrete Wilson loop need not be unitary.

```lean
/-- The tilted path has orthonormal frames and closes after two steps, and its product of
overlaps is `diag(1, 9/25)`. -/
theorem wilsonLoop_witness :
    (∀ j, (tiltedLoop j)ᴴ * tiltedLoop j = 1) ∧ tiltedLoop 2 = tiltedLoop 0 ∧
      wilsonLine tiltedLoop 2 = !![1, 0; 0, 9 / 25] := by
  have hA : frameAᴴ = !![1, 0, 0; 0, 1, 0] := by
    ext i j; fin_cases i <;> fin_cases j <;> simp [frameA, conjTranspose_apply]
  have hB : frameBᴴ = !![1, 0, 0; 0, 3 / 5, 4 / 5] := by
    ext i j; fin_cases i <;> fin_cases j <;> simp [frameB, conjTranspose_apply]
  refine ⟨fun j => ?_, rfl, ?_⟩
  · unfold tiltedLoop
    split_ifs
    · rw [hB]
      ext i j; fin_cases i <;> fin_cases j <;>
        simp [frameB, Matrix.mul_apply, Fin.sum_univ_succ]
      all_goals norm_num
    · rw [hA]
      ext i j; fin_cases i <;> fin_cases j <;>
        simp [frameA, Matrix.mul_apply, Fin.sum_univ_succ]
  · show (1 : Matrix (Fin 2) (Fin 2) ℂ) * (frameAᴴ * frameB) * (frameBᴴ * frameA) = _
    rw [hA, hB, Matrix.one_mul]
    ext i j; fin_cases i <;> fin_cases j <;>
      simp [frameA, frameB, Matrix.mul_apply, Fin.sum_univ_succ]
    all_goals norm_num

end

end NonAbelianWilsonLoop
```

```lean
#print axioms NonAbelianWilsonLoop.wilsonLoop_projectors_and_spectrum
#print axioms NonAbelianWilsonLoop.charpoly_gauge_invariant
#print axioms NonAbelianWilsonLoop.wilsonLoop_constant_subspace
```

```
'NonAbelianWilsonLoop.wilsonLoop_projectors_and_spectrum' depends on axioms: [propext, Classical.choice, Quot.sound]
'NonAbelianWilsonLoop.charpoly_gauge_invariant' depends on axioms: [propext, Classical.choice, Quot.sound]
'NonAbelianWilsonLoop.wilsonLoop_constant_subspace' depends on axioms: [propext, Classical.choice, Quot.sound]
```

## Modelling by projectors alone

The path could have been given as n × n matrices P_j with P_j† = P_j and P_j² = P_j, and the loop taken as the product P_0 P_1 ⋯ P_K. No frame would be chosen, the gauge theorems would have nothing to state, and closure would mean only that the subspace returns. When P_0 = A_0 A_0†, put X = A_0 and Y = A_0† P_1 ⋯ P_K: the projector product is XY and the Wilson loop is YX, so the two share their nonzero eigenvalues, the larger matrix carrying n − m additional zeros. Equal rank at all points, automatic for frames of fixed shape with orthonormal columns, would become a separate hypothesis wherever a fixed number of bands is meant, and the m × m matrix W, built from the overlaps between band states, would no longer be an object of the statement.
